import Mathlib

/-!
# Auger-1 recombination and hole diffusion in the n-type base of a photodiode

In a photodiode's nondegenerate n-type base, pairs are destroyed and created only by the Auger-1 process: electrons move from conduction levels 1, 2 to valence level 4 and conduction level 3, or back. In units of kT, e1, e2, e4 are level energies, level 3 lies at e1+e2−e4, and fn, fp are the conduction and valence quasi-Fermi levels.

The net recombination rate is taken as U = n(np/a² − 1)/(2·ti), with electron and hole densities n, p, intrinsic density a and intrinsic lifetime ti; nn is the equilibrium electron density, nd the donor density. In rates, x is the excess carrier density.

In the excess-hole profile cosh((dd−x)/Ls)/cosh(dd/Ls), normalised at the junction, x is the distance from the junction, dd the base thickness and Ls the hole diffusion length. The hole lifetime is ts, so Ls²/ts is the diffusion coefficient.
-/

open Real

namespace AugerRecombinationAndHoleDiffusionIn

/-- For four energy-conserving levels with Fermi occupations f₁, f₂, f₃ at fn and f₄ at fp, the recombination factor f₁f₂(1 − f₃)(1 − f₄) equals exp(fn − fp) times the generation factor (1 − f₁)(1 − f₂)f₃f₄. -/
theorem auger_recombination_eq_exp_mul_generation (e1 e2 e4 fn fp : ℝ) :
    1 / (1 + exp (e1 - fn)) * (1 / (1 + exp (e2 - fn))) * (1 - 1 / (1 + exp (e1 + e2 - e4 - fn))) * (1 - 1 / (1 + exp (e4 - fp))) = exp (fn - fp) * (1 - 1 / (1 + exp (e1 - fn))) * (1 - 1 / (1 + exp (e2 - fn))) * (1 / (1 + exp (e1 + e2 - e4 - fn))) * (1 / (1 + exp (e4 - fp))) := by
  simp only [Real.exp_add, Real.exp_sub, Real.exp_neg]
  field_simp
  ring

/-- When the same excess is added to the equilibrium densities nn and a²/nn, the derivative of the net recombination rate with respect to the excess, at zero excess, is nn(nn + a²/nn)/(2·ti·a²). This is the inverse small-signal lifetime. -/
theorem small_signal_inverse_auger_lifetime (a nn ti : ℝ) (ha : 0 < a) (hnn : 0 < nn) (hti : 0 < ti) :
    deriv (fun x ↦ (nn + x) * ((nn + x) * (a ^ 2 / nn + x) / a ^ 2 - 1) / (2 * ti)) 0 = nn * (nn + a ^ 2 / nn) / (2 * ti * a ^ 2) := by
  have hder : HasDerivAt (fun x ↦ (nn + x) * ((nn + x) * (a ^ 2 / nn + x) / a ^ 2 - 1) / (2 * ti)) _ 0 :=
    (((hasDerivAt_id' _).const_add nn).fun_mul (((((hasDerivAt_id' _).const_add nn).fun_mul ((hasDerivAt_id' _).const_add (a ^ 2 / nn))).div_const (a ^ 2)).sub_const 1)).div_const (2 * ti)
  rw [hder.deriv]
  field_simp
  ring

/-- In undoped material, where both equilibrium densities equal a, the derivative of the net recombination rate with respect to the common excess, at zero excess, is 1/ti. -/
theorem undoped_rate_slope_eq_inverse_intrinsic_lifetime (a ti : ℝ) (ha : 0 < a) (hti : 0 < ti) :
    deriv (fun x ↦ (a + x) * ((a + x) ^ 2 / a ^ 2 - 1) / (2 * ti)) 0 = 1 / ti := by
  have hder : HasDerivAt (fun x ↦ (a + x) * ((a + x) ^ 2 / a ^ 2 - 1) / (2 * ti)) _ 0 :=
    (((hasDerivAt_id' _).const_add a).fun_mul (((((hasDerivAt_id' _).const_add a).fun_pow 2).div_const (a ^ 2)).sub_const 1)).div_const (2 * ti)
  rw [hder.deriv]
  field_simp
  ring

/-- With the electron density set equal to nd and a positive hole excess x above a²/nd, the net recombination rate equals x divided by the lifetime 2·ti·a²/nd². -/
theorem extrinsic_rate_eq_excess_over_lifetime (x a ti nd : ℝ) (hx : 0 < x) (ha : 0 < a) (hti : 0 < ti) (hnd : 0 < nd) :
    nd * (nd * (a ^ 2 / nd + x) / a ^ 2 - 1) / (2 * ti) = x / (2 * ti * a ^ 2 / nd ^ 2) := by
  field_simp
  ring

/-- The normalised excess-hole profile has zero slope at the back contact x = dd. -/
theorem hole_profile_slope_zero_at_back_contact (dd Ls : ℝ) (hdd : 0 < dd) (hLs : 0 < Ls) :
    deriv (fun x ↦ cosh ((dd - x) / Ls) / cosh (dd / Ls)) dd = 0 := by
  have hder : HasDerivAt (fun x ↦ cosh ((dd - x) / Ls) / cosh (dd / Ls)) _ dd :=
    (((hasDerivAt_id' _).const_sub dd).div_const Ls).cosh.div_const (cosh (dd / Ls))
  rw [hder.deriv]
  norm_num

/-- For the normalised excess-hole profile, the diffusion flux at the junction, −Ls²/ts times the slope at x = 0, equals (dd/ts)·tanh(u)/u with u = dd/Ls. -/
theorem hole_diffusion_flux_at_junction (dd Ls ts : ℝ) (hdd : 0 < dd) (hLs : 0 < Ls) (hts : 0 < ts) :
    (-(Ls ^ 2 / ts)) * deriv (fun x ↦ cosh ((dd - x) / Ls) / cosh (dd / Ls)) 0 = dd / ts * tanh (dd / Ls) / (dd / Ls) := by
  have hder : HasDerivAt (fun x ↦ cosh ((dd - x) / Ls) / cosh (dd / Ls)) _ 0 :=
    (((hasDerivAt_id' _).const_sub dd).div_const Ls).cosh.div_const (cosh (dd / Ls))
  rw [hder.deriv]
  simp only [Real.sinh_eq, Real.cosh_eq, Real.tanh_eq_sinh_div_cosh]
  field_simp
  ring

end AugerRecombinationAndHoleDiffusionIn
